import Mathlib

/-!
# Density derivative of an ideal gas and specific volume of a model liquid

All extensive quantities are per unit mass, and T is the absolute temperature.

The ideal gas has specific gas constant Rs and heat capacity ratio gam. Its density is P/(Rs·T) at pressure P, its squared sound speed gam·Rs·T, its thermal expansivity 1/T and its isobaric heat capacity gam·Rs/(gam − 1).

The model liquid is given by its Gibbs energy. Here p is the pressure above the starting pressure, Tr the reference temperature, and v the pressure derivative of the Gibbs energy at constant T. At Tr and p = 0, v00 is the volume, h0 the enthalpy, s0 the entropy and a the thermal expansivity. At p = 0, c0 is the constant isobaric heat capacity and q the second temperature derivative of v/v00. Cs and Bs are the factor and the pressure in the compression term −Cs·ln(1 + p/Bs) of v/v00; Ds is the pressure p at which the thermal term has halved.
-/

open Real

namespace DensityDerivativeOfAnIdealGas

/-- For the ideal gas, the isothermal pressure derivative of the density, 1/(Rs·T), equals the inverse squared sound speed plus the thermal term: T times the squared expansivity, divided by the isobaric heat capacity. -/
theorem ideal_gas_density_derivative_eq_acoustic_add_thermal (T gam Rs : ℝ) (hT : 0 < T) (hgam : 0 < gam) (hRs : 0 < Rs)
    (hne : gam * Rs / (gam - 1) ≠ 0) (hne1 : gam - 1 ≠ 0) :
    1 / (Rs * T) = 1 / (gam * Rs * T) + T * (1 / T) ^ 2 / (gam * Rs / (gam - 1)) := by
  field_simp
  ring

/-- Differentiating the model liquid's Gibbs energy with respect to pressure at constant temperature gives its specific volume: v00 times the sum of one, a logarithmic compression term and a thermal term that is divided by 1 + p/Ds. -/
theorem model_liquid_volume_from_gibbs_energy (T Tr p v00 Cs Bs Ds a q c0 h0 s0 v : ℝ) (hT : 0 < T) (hTr : 0 < Tr) (hp : 0 < p)
    (hv00 : 0 < v00) (hCs : 0 < Cs) (hBs : 0 < Bs) (hDs : 0 < Ds) (ha : 0 < a) (hq : 0 < q)
    (hc0 : 0 < c0) (hh0 : 0 < h0) (hs0 : 0 < s0)
    (ev : v = deriv (fun p ↦ h0 - T * s0 + c0 * (T - Tr - T * log (T / Tr)) + v00 * (p - Cs * ((Bs + p) * log (1 + p / Bs) - p) + (a * (T - Tr) + q * (T - Tr) ^ 2 / 2) * Ds * log (1 + p / Ds))) p) :
    v = v00 * (1 - Cs * log (1 + p / Bs) + (a * (T - Tr) + q * (T - Tr) ^ 2 / 2) / (1 + p / Ds)) := by
  subst ev
  have hder : HasDerivAt (fun p ↦ h0 - T * s0 + c0 * (T - Tr - T * log (T / Tr)) + v00 * (p - Cs * ((Bs + p) * log (1 + p / Bs) - p) + (a * (T - Tr) + q * (T - Tr) ^ 2 / 2) * Ds * log (1 + p / Ds))) _ p :=
    ((((hasDerivAt_id' _).fun_sub (((((hasDerivAt_id' _).const_add Bs).fun_mul ((((hasDerivAt_id' _).div_const Bs).const_add 1).log (by positivity))).fun_sub (hasDerivAt_id' _)).const_mul Cs)).fun_add (((((hasDerivAt_id' _).div_const Ds).const_add 1).log (by positivity)).const_mul ((a * (T - Tr) + q * (T - Tr) ^ 2 / 2) * Ds))).const_mul v00).const_add (h0 - T * s0 + c0 * (T - Tr - T * log (T / Tr)))
  rw [hder.deriv]
  field_simp
  ring

end DensityDerivativeOfAnIdealGas
